import Mathlib

/-!
# Gate and drain charge of a HEMT with an emptied drain end

In a high-electron-mobility transistor, a gate controls a thin sheet of electrons between source and drain. The sheet is treated locally as one plate of a parallel-plate capacitor, with uniform mobility and a steady-state density profile. The drain charge counts each electron with the weight x/L, its distance from the source divided by the channel length.

The case here is the limit of vanishing thermal voltage with the drain end emptied of electrons. The symbol ha is the gate voltage minus the off-voltage minus the surface potential at the source end. The surface potential then rises by ha from source to drain, and ha/2 is the mean of the values ha and 0 at the two ends. The number 2 multiplying ha, or squared, is the ratio of ha to ha/2. Charges are divided by the total gate capacitance of the channel, so they appear as voltages.
-/

open Real

namespace GateAndDrainChargeOfA

/-- The two terms of the gate charge, divided by the total gate capacitance, add up to 2/3 of ha. -/
theorem gate_charge_terms_sum_to_two_thirds (ha : ℝ) (hha : 0 < ha) :
    ha / 2 + ha * 2 / 12 = 2 * ha / 3 := by
  ring

/-- The four terms of the magnitude of the drain charge, divided by the total gate capacitance, add up to 4/15 of ha. -/
theorem drain_charge_terms_sum_to_four_fifteenths (ha : ℝ) (hha : 0 < ha) :
    ha / 2 / 2 - ha / 12 + ha * 2 / 24 + ha * 2 ^ 2 / 240 = 4 * ha / 15 := by
  ring

end GateAndDrainChargeOfA
